import Mathlib

/-!
# Baffled circular piston: Green's function and on-axis maxima and zeros

A circular piston of radius b, set in a rigid plane, radiates into a homogeneous, lossless fluid half-space obeying linear acoustics. After Laplace transformation in time, the free-space Green's function is g(r) = exp(−kap·r)/(4πr), where r is the distance between source and observation points and kap is the Laplace variable divided by the sound speed. The observation point has height z, the source point height zp, and q is their separation parallel to the plane. Mirroring the observation point to −z gives the image term.

On the axis, the pressure combines a direct wave from the centre and an inverted edge wave from the rim. Their path difference is Δ = √(z²+b²)−z, so z = (b²−Δ²)/(2Δ). For harmonic drive with wavelength lm, the amplitude has maxima (n odd) and zeros (n even) where Δ = n·lm/2 < b, with n a positive integer.
-/

open Real

namespace BaffledCircularPistonGreenSFunction

/-- The flux of −∇g through a sphere of radius r about the observation point, −4πr²·dg/dr, equals (1 + kap·r)·exp(−kap·r). -/
theorem green_function_flux_through_sphere (r kap : ℝ) (hr : 0 < r) (hkap : 0 < kap) :
    (-4) * π * r ^ 2 * deriv (fun r ↦ exp ((-kap) * r) / (4 * π * r)) r = (1 + kap * r) * exp ((-kap) * r) := by
  have hder : HasDerivAt (fun r ↦ exp ((-kap) * r) / (4 * π * r)) _ r :=
    ((hasDerivAt_id' _).const_mul (-kap)).exp.fun_div ((hasDerivAt_id' _).const_mul (4 * π)) (by positivity)
  rw [hder.deriv]
  field_simp
  ring

/-- On the plane zp = 0, at lateral separation q > 0, the derivatives with respect to zp of the free-space Green's function and of its image term are equal and opposite. -/
theorem direct_and_image_normal_derivatives_opposite_on_plane (kap z q : ℝ) (hkap : 0 < kap) (hz : 0 < z) (hq : 0 < q)
    (hne : 4 * π * √(q ^ 2 + (z - 0) ^ 2) ≠ 0) (hne1 : 4 * π * √(q ^ 2 + (z + 0) ^ 2) ≠ 0) :
    deriv (fun zp ↦ exp ((-kap) * √(q ^ 2 + (z - zp) ^ 2)) / (4 * π * √(q ^ 2 + (z - zp) ^ 2))) 0 = -deriv (fun zp ↦ exp ((-kap) * √(q ^ 2 + (z + zp) ^ 2)) / (4 * π * √(q ^ 2 + (z + zp) ^ 2))) 0 := by
  have hder1 : HasDerivAt (fun zp ↦ exp ((-kap) * √(q ^ 2 + (z - zp) ^ 2)) / (4 * π * √(q ^ 2 + (z - zp) ^ 2))) _ 0 :=
    ((((((hasDerivAt_id' _).const_sub z).fun_pow 2).const_add (q ^ 2)).sqrt (by positivity)).const_mul (-kap)).exp.fun_div ((((((hasDerivAt_id' _).const_sub z).fun_pow 2).const_add (q ^ 2)).sqrt (by positivity)).const_mul (4 * π)) (by positivity)
  have hder2 : HasDerivAt (fun zp ↦ exp ((-kap) * √(q ^ 2 + (z + zp) ^ 2)) / (4 * π * √(q ^ 2 + (z + zp) ^ 2))) _ 0 :=
    ((((((hasDerivAt_id' _).const_add z).fun_pow 2).const_add (q ^ 2)).sqrt (by positivity)).const_mul (-kap)).exp.fun_div ((((((hasDerivAt_id' _).const_add z).fun_pow 2).const_add (q ^ 2)).sqrt (by positivity)).const_mul (4 * π)) (by positivity)
  rw [hder1.deriv, hder2.deriv]
  ring

/-- The derivative with respect to the height z of the path difference √(z² + b²) − z between the edge wave and the direct wave is z/√(z² + b²) − 1. -/
theorem path_difference_derivative_along_axis (z b : ℝ) (hz : 0 < z) (hb : 0 < b) :
    deriv (fun z ↦ √(z ^ 2 + b ^ 2) - z) z = z / √(z ^ 2 + b ^ 2) - 1 := by
  have hder : HasDerivAt (fun z ↦ √(z ^ 2 + b ^ 2) - z) _ z :=
    ((((hasDerivAt_id' _).fun_pow 2).add_const (b ^ 2)).sqrt (by positivity)).fun_sub (hasDerivAt_id' _)
  rw [hder.deriv]
  ring

/-- For a path difference Δ = n·lm/2, the expression (b² − Δ²)/(2Δ) for the axial position equals b²/(n·lm) − n·lm/4. -/
theorem axial_position_at_path_difference_of_n_half_wavelengths (b lm n : ℝ) (hb : 0 < b) (hlm : 0 < lm) (hn : 0 < n) :
    (b ^ 2 - (n * lm / 2) ^ 2) / (2 * (n * lm / 2)) = b ^ 2 / (n * lm) - n * lm / 4 := by
  field_simp
  ring

end BaffledCircularPistonGreenSFunction
